import Mathlib

/-!
# Mn²⁺ absorption from the modified Bloch equations with a first-order correction in the correlation time

A Mn²⁺ ion in solution, modelled as spin 5/2 at high temperature, relaxes through an isotropic Gaussian Markov zero-field splitting with correlation time τ. T is the relaxation time, γ the gyromagnetic ratio, χ₀ the static susceptibility, B₀ the static field, and B₁ the amplitude of a transverse field rotating at angular frequency ω. The dimensionless variables are ep = τ/T, w = ωT, r = γB₀T and q = γB₁T.

The premise is the steady-state absorption given by the modified Bloch equations corrected to first order in ep. In units of χ₀B₁ it is vform = w/(1+aa²+bb²), with aa = (1−ep/2)r−(1−ep)w and bb = (1−ep/2)q. The symbol wpk denotes the value √(1+bb²)/(1−ep) of w. The ratios of rescaled (starred) to original parameters are Tst = T*/T, cst = χ*/χ₀ and gst = γ*/γ.
-/

open Real

namespace MnAbsorptionFromTheModifiedBloch

/-- At zero static field, the absorption at the dimensionless frequency wpk = √(1 + bb²)/(1 − ep) equals 1/[2(1 − ep)√(1 + bb²)], in units of χ₀B₁. -/
theorem zero_field_absorption_at_wpk (q ep bb wpk : ℝ) (hq : 0 < q) (hep : 0 < ep) (hne : 1 - ep ≠ 0)
    (hne1 : 1 + ((1 - ep / 2) * 0 - (1 - ep) * wpk) ^ 2 + ((1 - ep / 2) * q) ^ 2 ≠ 0)
    (hne2 : 2 * (1 - ep) * √(1 + bb ^ 2) ≠ 0) (ebb : bb = (1 - ep / 2) * q)
    (ewpk : wpk = √(1 + bb ^ 2) / (1 - ep)) :
    wpk / (1 + ((1 - ep / 2) * 0 - (1 - ep) * wpk) ^ 2 + ((1 - ep / 2) * q) ^ 2) = 1 / (2 * (1 - ep) * √(1 + bb ^ 2)) := by
  subst ewpk ebb
  grind

/-- At zero static field and in the weak-drive limit (q set to 0), the absorption in units of χ₀B₁ has derivative 1 with respect to w at w = 0, independent of ep. -/
theorem zero_field_weak_drive_initial_slope_eq_one (ep : ℝ) (hep : 0 < ep)
    (hne : 1 + ((1 - ep / 2) * 0 - (1 - ep) * 0) ^ 2 + ((1 - ep / 2) * 0) ^ 2 ≠ 0) :
    deriv (fun w ↦ w / (1 + ((1 - ep / 2) * 0 - (1 - ep) * w) ^ 2 + ((1 - ep / 2) * 0) ^ 2)) 0 = 1 := by
  have hder : HasDerivAt (fun w ↦ w / (1 + ((1 - ep / 2) * 0 - (1 - ep) * w) ^ 2 + ((1 - ep / 2) * 0) ^ 2)) _ 0 :=
    (hasDerivAt_id' _).fun_div ((((((hasDerivAt_id' _).const_mul (1 - ep)).const_sub ((1 - ep / 2) * 0)).fun_pow 2).const_add 1).add_const (((1 - ep / 2) * 0) ^ 2)) (by positivity)
  rw [hder.deriv]
  ring

/-- For weak drive, the numerator 2(w − r)² + r(w − r) of the first-order relative correction to the absorption factors as (w − r)(2w − r). -/
theorem weak_drive_correction_numerator_factors (w r : ℝ) (hw : 0 < w) (hr : 0 < r) :
    2 * (w - r) ^ 2 + r * (w - r) = (w - r) * (2 * w - r) := by
  ring

/-- The corrected absorption vform equals the uncorrected absorption formula of the modified Bloch equations evaluated with the rescaled parameters T* = (1 − ep)T, χ* = χ₀/(1 − ep) and γ* = γ(1 − ep/2)/(1 − ep), both in units of χ₀B₁. -/
theorem corrected_absorption_eq_bloch_form_with_rescaled_parameters (w r q ep Tst cst gst aa bb vform : ℝ) (hw : 0 < w) (hr : 0 < r) (hq : 0 < q)
    (hep : 0 < ep) (hne : 1 - ep ≠ 0) (hne1 : 1 + aa ^ 2 + bb ^ 2 ≠ 0)
    (hne2 : 1 + (w - gst * r) ^ 2 * Tst ^ 2 + gst ^ 2 * q ^ 2 * Tst ^ 2 ≠ 0)
    (eTst : Tst = 1 - ep) (ecst : cst = 1 / (1 - ep)) (egst : gst = (1 - ep / 2) / (1 - ep))
    (eaa : aa = (1 - ep / 2) * r - (1 - ep) * w) (ebb : bb = (1 - ep / 2) * q)
    (evform : vform = w / (1 + aa ^ 2 + bb ^ 2)) :
    cst * w * Tst / (1 + (w - gst * r) ^ 2 * Tst ^ 2 + gst ^ 2 * q ^ 2 * Tst ^ 2) = vform := by
  subst evform ebb eaa egst ecst eTst
  field_simp
  ring

end MnAbsorptionFromTheModifiedBloch
